import Mathlib

/-!
# Folding a two-bead ring into a periodic cell: the virial term of the centroid-virial estimator

In a path-integral simulation with P beads, each coordinate contributes the virial term (1/(2P)) Σₖ (xₖ − x_c) V′(xₖ) to the centroid-virial kinetic energy estimator. Here xₖ are the bead positions, x_c is their centroid and V′ is the gradient of the periodic potential. Take one coordinate and P = 2, so the prefactor is 1/4. The periodic cell has side Lc, and the beads are a distance ell apart, with 0 < ell < Lc. They lie at ±ell/2, where the potential gradients are ±kap·ell/2; kap > 0 is the ratio of gradient to displacement from the centroid. With a cell face at the origin, folding the beads into the cell puts them at ell/2 and Lc − ell/2, with centroid Lc/2, and leaves the gradients unchanged. When the ring is shifted uniformly across the cell, a face cuts it with probability ell/Lc.
-/

open Real

namespace FoldingATwoBeadRingInto

/-- For the unbroken ring, with displacements ±ell/2 from the centroid and gradients ±kap·ell/2, the virial term equals kap·ell²/8. -/
theorem virial_term_of_unbroken_ring (ell kap : ℝ) (hell : 0 < ell) (hkap : 0 < kap) :
    (ell / 2 * (kap * ell / 2) + (-ell) / 2 * ((-kap) * ell / 2)) / 4 = kap * ell ^ 2 / 8 := by
  ring

/-- With the folded positions ell/2 and Lc − ell/2 measured from their centroid Lc/2, and the same gradients, the virial term equals −kap·ell·(Lc − ell)/8. -/
theorem virial_term_of_folded_ring (ell Lc kap : ℝ) (hell : 0 < ell) (hLc : 0 < Lc) (hkap : 0 < kap) :
    ((ell / 2 - Lc / 2) * (kap * ell / 2) + (Lc - ell / 2 - Lc / 2) * ((-kap) * ell / 2)) / 4 = (-kap) * ell * (Lc - ell) / 8 := by
  ring

/-- The virial term kap·ell²/8 of an uncut ring, weighted by 1 − ell/Lc, equals kap·ell·(Lc − ell)/8, the negative of the term of a cut and folded ring, weighted by ell/Lc. The two weighted virial terms thus cancel. -/
theorem weighted_uncut_and_cut_virial_terms_cancel (ell Lc kap : ℝ) (hell : 0 < ell) (hLc : 0 < Lc) (hkap : 0 < kap) :
    (1 - ell / Lc) * kap * ell ^ 2 / 8 = ell / Lc * kap * ell * (Lc - ell) / 8 := by
  field_simp

end FoldingATwoBeadRingInto
